import Mathlib

/-!
# Departure of a blurred resist edge from linear grey-level placement

A raster electron writer exposes a long straight edge. Before blurring, the relative dose is 1 for x<0, g in the border pixel 0<x<P of width P, and 0 beyond. The blur is a Gaussian of standard deviation S, and the resist edge x lies where the blurred dose equals 1/2. For S>P, with ξ=x/P and ε=P²/S², the edge condition expands as

ξ − g = (ε/6)·B₃(ξ) − (ε²/40)·B₅(ξ) + O(ε³),

with brackets Bₙ(ξ) = (1−g)ξⁿ − g(1−ξ)ⁿ. Write q=g(1−g). At ξ=g, the derivative of B₃ with respect to ξ is 3q. To leading order, the edge falls short of linear placement x=gP by d=P³/(64S²) at g=1/4, and its largest departure from linear placement is Δ=P³/(36√3·S²). The theorems check algebraic steps in solving the expansion by iteration and in relating Δ to d.
-/

open Real

namespace DepartureOfABlurredResistEdge

/-- At linear placement ξ = g, the cubic bracket B₃ of the edge condition equals −q(1−2g), where q = g(1−g). -/
theorem cubic_bracket_at_linear_placement (g : ℝ) (hg : 0 < g) :
    (1 - g) * g ^ 3 - g * (1 - g) ^ 3 = (-g) * (1 - g) * (1 - 2 * g) := by
  ring

/-- At linear placement ξ = g, the quintic bracket B₅ of the edge condition equals −q(1−2g)(1−2q). -/
theorem quintic_bracket_at_linear_placement (g : ℝ) (hg : 0 < g) :
    (1 - g) * g ^ 5 - g * (1 - g) ^ 5 = (-g) * (1 - g) * (1 - 2 * g) * (1 - 2 * g * (1 - g)) := by
  ring

/-- The two contributions to the ε² coefficient of ξ − g, namely (1/6)·3q·(−q(1−2g)/6) from iterating the cubic term and q(1−2g)(1−2q)/40 from the quintic term, add up to (q(1−2g)/6)·(3−16q)/20. -/
theorem second_order_edge_shift_coefficient_factors (g : ℝ) (hg : 0 < g) :
    1 / 6 * 3 * g * (1 - g) * ((-g) * (1 - g) * (1 - 2 * g) / 6) + g * (1 - g) * (1 - 2 * g) * (1 - 2 * g * (1 - g)) / 40 = g * (1 - g) * (1 - 2 * g) / 6 * (3 - 16 * g * (1 - g)) / 20 := by
  ring

/-- The leading-order quarter-dose shortfall d = P³/(64S²), multiplied by 16/(9√3), equals the leading-order expression for the worst departure, Δ = P³/(36√3·S²). -/
theorem leading_worst_departure_from_quarter_dose_shortfall (P S : ℝ) (hP : 0 < P) (hS : 0 < S) :
    16 / (9 * √3) * P ^ 3 / (64 * S ^ 2) = P ^ 3 / (36 * √3 * S ^ 2) := by
  ring

end DepartureOfABlurredResistEdge
